import Mathlib

/-!
# Variance and covariance of good cores in a two-core processor

A processor has two cores, and a core is good if it has no fault. Both cores share a random factor G with the exponential density e^(−g) on g > 0. Given G = g, the fault numbers of the cores are independent Poisson variables, each with mean m·g. Thus m is the mean fault number per core, taken as positive.

In this model a given core is good with probability 1/(1 + m), and both are good with probability 1/(1 + 2m). The number of good cores has mean 2/(1 + m) and mean square (4 + 6m)/((1 + m)(1 + 2m)). These expressions are taken as the starting point.
-/

open Real

namespace VarianceAndCovarianceOfGoodCores

/-- The mean square of the number of good cores minus the square of its mean equals 2m(1 + 3m)/((1 + m)²(1 + 2m)). -/
theorem variance_of_good_core_number (m : ℝ) (hm : 0 < m) :
    (4 + 6 * m) / ((1 + m) * (1 + 2 * m)) - 4 / (1 + m) ^ 2 = 2 * m * (1 + 3 * m) / ((1 + m) ^ 2 * (1 + 2 * m)) := by
  field_simp
  ring

/-- The probability that both cores are good, minus the square of the probability that a given core is good, equals m²/((1 + m)²(1 + 2m)). -/
theorem covariance_of_two_cores_being_good (m : ℝ) (hm : 0 < m) :
    1 / (1 + 2 * m) - 1 / (1 + m) ^ 2 = m ^ 2 / ((1 + m) ^ 2 * (1 + 2 * m)) := by
  field_simp
  ring

end VarianceAndCovarianceOfGoodCores
